# Euler angles for spin one-half: every 2×2 unitary matrix of determinant one is a z–y–z product of spin rotations

Take the matrix, written row by row with a semicolon between the rows,

U = [1/√2, i/√2; i/√2, 1/√2].

It is unitary and has determinant 1/2 − i²/2 = 1. It is a rotation about the x axis, yet it can be built from rotations about z and y alone. With the half-angle matrices

Rz(t) = cos(t/2) I − i sin(t/2) σ_z

Ry(t) = cos(t/2) I − i sin(t/2) σ_y

the real rotation Ry(π/2) = [1/√2, −1/√2; 1/√2, 1/√2] already has entries of the right size, and only their phases are wrong. A z rotation on the left multiplies the rows by phases, and one on the right multiplies the columns. The choice

U = Rz(π/2) Ry(π/2) Rz(−π/2)

leaves the diagonal alone and multiplies the lower left entry by i and the upper right entry by −i, which gives U. The general case works in the same way: the moduli of the entries give the middle angle, and their arguments give a suitable choice of the outer two.

## Spin matrices and half angles

The development uses Mathlib's complex matrices.

```lean
import Mathlib

open Matrix ComplexConjugate

namespace SpinEulerDecomposition

noncomputable section
```

Rows and columns carry the indices 0 and 1, for spin up and spin down along z. A matrix acts on column vectors, so column 0 is the image of spin up. The Pauli matrices are entered explicitly, first σ_y = [0, −i; i, 0].

```lean
/-- The Pauli matrix `σ_y`. -/
def sigmaY : Matrix (Fin 2) (Fin 2) ℂ := !![0, -Complex.I; Complex.I, 0]
```

The second is σ_z = [1, 0; 0, −1].

```lean
/-- The Pauli matrix `σ_z`. -/
def sigmaZ : Matrix (Fin 2) (Fin 2) ℂ := !![1, 0; 0, -1]
```

The rotations are defined by the cosine and sine formulas above, with a real angle t. Here t is the angle of the rotation in space. The half angle appears because the spin operators, which generate the rotations, are ħ/2 times the Pauli matrices. A full turn therefore gives Rz(2π) = −I.

```lean
/-- The spin rotation `cos(t/2) I - i sin(t/2) σ_z` about the z axis. -/
def Rz (t : ℝ) : Matrix (Fin 2) (Fin 2) ℂ :=
  (Real.cos (t / 2) : ℂ) • 1 - (Complex.I * (Real.sin (t / 2) : ℂ)) • sigmaZ
```

The y rotation has the same form.

```lean
/-- The spin rotation `cos(t/2) I - i sin(t/2) σ_y` about the y axis. -/
def Ry (t : ℝ) : Matrix (Fin 2) (Fin 2) ℂ :=
  (Real.cos (t / 2) : ℂ) • 1 - (Complex.I * (Real.sin (t / 2) : ℂ)) • sigmaY
```

## Phases and the polar form

For real x, write phase(x) = exp(ix).

```lean
/-- The phase factor `exp(i x)`. -/
def phase (x : ℝ) : ℂ := Complex.exp (x * Complex.I)
```

Euler's formula connects it to the trigonometric form of the rotations:

exp(ix) = cos x + i sin x.

```lean
private lemma phase_eq (x : ℝ) :
    phase x = (Real.cos x : ℂ) + (Real.sin x : ℂ) * Complex.I := by
  rw [phase, Complex.exp_mul_I, Complex.ofReal_cos, Complex.ofReal_sin]
```

Phases multiply by adding their arguments:

exp(i(x + y)) = exp(ix) exp(iy).

```lean
private lemma phase_add (x y : ℝ) : phase (x + y) = phase x * phase y := by
  rw [phase, phase, phase, ← Complex.exp_add]
  congr 1
  push_cast
  ring
```

Setting y = −x gives exp(ix) exp(−ix) = 1.

```lean
private lemma phase_mul_neg (x : ℝ) : phase x * phase (-x) = 1 := by
  rw [← phase_add, add_neg_cancel]
  simp [phase]
```

The same identity is recorded with the factors in the other order.

```lean
private lemma phase_neg_mul (x : ℝ) : phase (-x) * phase x = 1 := by
  rw [mul_comm, phase_mul_neg]
```

Complex conjugation reverses the sign of the argument:

conj(exp(ix)) = exp(−ix).

```lean
private lemma phase_conj (x : ℝ) : conj (phase x) = phase (-x) := by
  unfold phase
  rw [← Complex.exp_conj]
  simp
```

Every complex number z is its modulus times a phase:

z = exp(i arg z) |z|.

This also holds at z = 0, where Mathlib sets arg 0 = 0, because the modulus removes the phase.

```lean
private lemma polar (z : ℂ) : phase z.arg * (‖z‖ : ℂ) = z := by
  rw [mul_comm]
  exact Complex.norm_mul_exp_arg_mul_I z
```

Conjugating both sides gives conj(z) = exp(−i arg z) |z|.

```lean
private lemma polar_conj (z : ℂ) : phase (-z.arg) * (‖z‖ : ℂ) = conj z := by
  have h := congrArg conj (polar z)
  rwa [map_mul, phase_conj, Complex.conj_ofReal] at h
```

## Multiplying out the three rotations

Since σ_z is diagonal, the diagonal entries of Rz(t) are cos(t/2) ∓ i sin(t/2), so

Rz(t) = [exp(−it/2), 0; 0, exp(it/2)].

The proof compares the four entries one at a time.

```lean
/-- A rotation about z by `t` is diagonal, with entries `exp(-i t/2)` for spin up and `exp(i t/2)`
for spin down. -/
theorem Rz_eq (t : ℝ) : Rz t = !![phase (-(t / 2)), 0; 0, phase (t / 2)] := by
  ext i j
  fin_cases i <;> fin_cases j <;>
    simp [Rz, sigmaZ, phase_eq, -Complex.ofReal_cos, -Complex.ofReal_sin] <;> ring
```

For Ry(t), the upper right entry is −i sin(t/2) · (−i) = −sin(t/2), and the lower left entry is −i sin(t/2) · i = sin(t/2). Hence

Ry(t) = [cos(t/2), −sin(t/2); sin(t/2), cos(t/2)].

The `linear_combination` steps supply i² = −1.

```lean
/-- A rotation about y is a real rotation matrix with half the angle. -/
theorem Ry_eq (t : ℝ) : Ry t =
    !![(Real.cos (t / 2) : ℂ), -(Real.sin (t / 2) : ℂ);
       (Real.sin (t / 2) : ℂ), (Real.cos (t / 2) : ℂ)] := by
  ext i j
  fin_cases i <;> fin_cases j <;>
    simp [Ry, sigmaY, -Complex.ofReal_cos, -Complex.ofReal_sin] <;>
    first
      | ring1
      | linear_combination (Real.sin (t / 2) : ℂ) * Complex.I_mul_I
      | linear_combination -(Real.sin (t / 2) : ℂ) * Complex.I_mul_I
```

Now multiply. The left factor contributes exp(∓iα/2) to rows 0 and 1, and the right factor contributes exp(∓iγ/2) to columns 0 and 1. The four entries of Rz(α) Ry(β) Rz(γ) are therefore

entry 00: exp(−i(α + γ)/2) cos(β/2)

entry 01: −exp(−i(α − γ)/2) sin(β/2)

entry 10: exp(i(α − γ)/2) sin(β/2)

entry 11: exp(i(α + γ)/2) cos(β/2).

In the proof, `h1` to `h4` split the half sums and half differences so that `phase_add` can separate the factors.

```lean
/-- The matrix elements of the Euler product `Rz(α) Ry(β) Rz(γ)`. -/
theorem euler_product (α β γ : ℝ) : Rz α * Ry β * Rz γ =
    !![phase (-((α + γ) / 2)) * (Real.cos (β / 2) : ℂ),
       -(phase (-((α - γ) / 2)) * (Real.sin (β / 2) : ℂ));
       phase ((α - γ) / 2) * (Real.sin (β / 2) : ℂ),
       phase ((α + γ) / 2) * (Real.cos (β / 2) : ℂ)] := by
  have h1 : -((α + γ) / 2) = -(α / 2) + -(γ / 2) := by ring
  have h2 : -((α - γ) / 2) = -(α / 2) + γ / 2 := by ring
  have h3 : (α - γ) / 2 = α / 2 + -(γ / 2) := by ring
  have h4 : (α + γ) / 2 = α / 2 + γ / 2 := by ring
  rw [h1, h2, h3, h4, phase_add, phase_add, phase_add, phase_add, Rz_eq, Ry_eq, Rz_eq]
  ext i j
  fin_cases i <;> fin_cases j <;>
    simp [Matrix.mul_apply, Fin.sum_univ_succ, -Complex.ofReal_cos, -Complex.ofReal_sin] <;>
    ring
```

## What unitarity and determinant one leave free

Let U be unitary with det U = 1, and let adj U denote its adjugate, [U₁₁, −U₀₁; −U₁₀, U₀₀]. For any 2×2 matrix, U adj U = (det U) I, which here is I. Since U†U = I as well,

U† = U† (U adj U) = (U†U) adj U = adj U.

Comparing the entries 00 and 01 of the two sides gives

U₁₁ = conj(U₀₀)

U₀₁ = −conj(U₁₀).

Inserting these into det U = U₀₀U₁₁ − U₀₁U₁₀ = 1 gives

|U₀₀|² + |U₁₀|² = 1.

The first column is thus a normalised spinor, and it determines the second. In Lean, `hU` expresses unitarity as membership in `unitaryGroup (Fin 2) ℂ`, and `hdet` is the determinant condition. The `calc` block is the chain of equalities for U†.

```lean
/-- In a unitary matrix of determinant one the first column fixes the second,
and the first column is normalised. -/
theorem special_unitary_entries (U : Matrix (Fin 2) (Fin 2) ℂ)
    (hU : U ∈ unitaryGroup (Fin 2) ℂ) (hdet : U.det = 1) :
    U 1 1 = conj (U 0 0) ∧ U 0 1 = -conj (U 1 0) ∧ ‖U 0 0‖ ^ 2 + ‖U 1 0‖ ^ 2 = 1 := by
  -- the adjoint and the adjugate are both the inverse of `U`
  have hadj : star U = U.adjugate := by
    have h1 : star U * U = 1 := mem_unitaryGroup_iff'.mp hU
    have h2 : U * U.adjugate = 1 := by rw [Matrix.mul_adjugate, hdet, one_smul]
    calc star U = star U * (U * U.adjugate) := by rw [h2, mul_one]
      _ = U.adjugate := by rw [← mul_assoc, h1, one_mul]
  rw [Matrix.adjugate_fin_two] at hadj
  have h11 : conj (U 0 0) = U 1 1 := congrFun (congrFun hadj 0) 0
  have h01 : conj (U 1 0) = -U 0 1 := congrFun (congrFun hadj 0) 1
  have h01' : U 0 1 = -conj (U 1 0) := by rw [h01, neg_neg]
  refine ⟨h11.symm, h01', ?_⟩
  rw [Matrix.det_fin_two, ← h11, h01'] at hdet
  have e1 := Complex.mul_conj' (U 0 0)
  have e2 := Complex.mul_conj' (U 1 0)
  have h : (‖U 0 0‖ : ℂ) ^ 2 + (‖U 1 0‖ : ℂ) ^ 2 = 1 := by
    linear_combination hdet - e1 - e2
  exact_mod_cast h
```

## Reading off the angles

Put φ₀ = arg U₀₀ and φ₁ = arg U₁₀, and choose

β = 2 arccos |U₀₀|

α = φ₁ − φ₀

γ = −φ₀ − φ₁.

Because |U₀₀| lies between 0 and 1, the arccosine lies between 0 and π/2, so 0 ≤ β ≤ π. Then cos(β/2) = |U₀₀|, and

sin(β/2) = √(1 − |U₀₀|²) = |U₁₀|.

The outer angles satisfy (α + γ)/2 = −φ₀ and (α − γ)/2 = φ₁. The entries of the Euler product become

entry 00: exp(iφ₀) |U₀₀| = U₀₀

entry 10: exp(iφ₁) |U₁₀| = U₁₀

entry 01: −exp(−iφ₁) |U₁₀| = −conj(U₁₀) = U₀₁

entry 11: exp(−iφ₀) |U₀₀| = conj(U₀₀) = U₁₁.

For a numerical instance in which both arguments matter, take

U = [3/4 + i√3/4, i/2; i/2, 3/4 − i√3/4].

Here |U₀₀| = √3/2, φ₀ = π/6 and φ₁ = π/2. The formulas give β = π/3, α = π/3 and γ = −2π/3. As a check, entry 00 of the product is exp(iπ/6) cos(π/6) = 3/4 + i√3/4, and entry 10 is exp(iπ/2) sin(π/6) = i/2.

The theorem says that for every such U there are real α, β, γ with 0 ≤ β ≤ π and U equal to the product, including its overall sign. It concerns 2×2 spin matrices, not the rotations of three-dimensional space to which Euler's name is usually attached, and it makes no uniqueness claim. At β = 0, for instance, only the sum α + γ enters the product. In the proof, `hs` and `hc` evaluate the sine and cosine, `e1` to `e3` simplify the angles, and the polar lemmas reassemble the entries.

```lean
/-- Euler decomposition: every 2x2 unitary matrix of determinant one equals
`Rz(α) Ry(β) Rz(γ)` for real angles with `0 ≤ β ≤ π`. -/
theorem euler_decomposition (U : Matrix (Fin 2) (Fin 2) ℂ)
    (hU : U ∈ unitaryGroup (Fin 2) ℂ) (hdet : U.det = 1) :
    ∃ α β γ : ℝ, 0 ≤ β ∧ β ≤ Real.pi ∧ U = Rz α * Ry β * Rz γ := by
  obtain ⟨h11, h01, hn⟩ := special_unitary_entries U hU hdet
  have ha0 := norm_nonneg (U 0 0)
  have ha1 : ‖U 0 0‖ ≤ 1 := by nlinarith [sq_nonneg ‖U 1 0‖]
  -- choose `β` from the moduli, and `α` and `γ` from the arguments
  refine ⟨(U 1 0).arg - (U 0 0).arg, 2 * Real.arccos ‖U 0 0‖,
    -(U 0 0).arg - (U 1 0).arg, ?_, ?_, ?_⟩
  · linarith [Real.arccos_nonneg ‖U 0 0‖]
  · linarith [Real.arccos_le_pi_div_two.mpr ha0]
  · have hs : Real.sin (Real.arccos ‖U 0 0‖) = ‖U 1 0‖ := by
      rw [Real.sin_arccos, show 1 - ‖U 0 0‖ ^ 2 = ‖U 1 0‖ ^ 2 by linarith,
        Real.sqrt_sq (norm_nonneg _)]
    have hc : Real.cos (Real.arccos ‖U 0 0‖) = ‖U 0 0‖ :=
      Real.cos_arccos (by linarith) ha1
    have e1 : ((U 1 0).arg - (U 0 0).arg + (-(U 0 0).arg - (U 1 0).arg)) / 2
        = -(U 0 0).arg := by ring
    have e2 : ((U 1 0).arg - (U 0 0).arg - (-(U 0 0).arg - (U 1 0).arg)) / 2
        = (U 1 0).arg := by ring
    have e3 : 2 * Real.arccos ‖U 0 0‖ / 2 = Real.arccos ‖U 0 0‖ := by ring
    rw [euler_product, e1, e2, e3, hs, hc, neg_neg, polar (U 0 0), polar (U 1 0),
      polar_conj (U 0 0), polar_conj (U 1 0), ← h01, ← h11]
    exact Matrix.eta_fin_two U
```

For an ideal, noise-free single qubit, this means that any gate of determinant one can be carried out as three rotations about two fixed axes.

## Why the determinant condition is needed

Each z rotation is unitary, since its diagonal entries are phases, and its determinant is exp(−it/2) exp(it/2) = 1. For the y rotation, both unitarity and determinant one reduce to

cos²(β/2) + sin²(β/2) = 1.

Products of unitary matrices are unitary and determinants multiply, so every Euler product is unitary with determinant one. The facts `hz` and `hy` handle unitarity, and `dz` and `dy` the determinants.

```lean
/-- Conversely, every Euler product is unitary and has determinant one. -/
theorem euler_product_special_unitary (α β γ : ℝ) :
    Rz α * Ry β * Rz γ ∈ unitaryGroup (Fin 2) ℂ ∧ (Rz α * Ry β * Rz γ).det = 1 := by
  have hcs : (Real.cos (β / 2) : ℂ) ^ 2 + (Real.sin (β / 2) : ℂ) ^ 2 = 1 := by
    exact_mod_cast Real.cos_sq_add_sin_sq (β / 2)
  have hz : ∀ t, Rz t ∈ unitaryGroup (Fin 2) ℂ := by
    intro t
    rw [mem_unitaryGroup_iff, Rz_eq]
    ext i j
    fin_cases i <;> fin_cases j <;>
      simp [Matrix.mul_apply, Fin.sum_univ_succ, phase_conj, phase_mul_neg, phase_neg_mul]
  have hy : Ry β ∈ unitaryGroup (Fin 2) ℂ := by
    rw [mem_unitaryGroup_iff, Ry_eq]
    ext i j
    fin_cases i <;> fin_cases j <;>
      simp [Matrix.mul_apply, Fin.sum_univ_succ, Complex.conj_ofReal,
        -Complex.ofReal_cos, -Complex.ofReal_sin] <;>
      first
        | ring1
        | linear_combination hcs
  have dz : ∀ t, (Rz t).det = 1 := by
    intro t
    rw [Rz_eq, Matrix.det_fin_two_of, phase_neg_mul]
    ring
  have dy : (Ry β).det = 1 := by
    rw [Ry_eq, Matrix.det_fin_two_of]
    linear_combination hcs
  exact ⟨mul_mem (mul_mem (hz α) hy) (hz γ), by
    rw [Matrix.det_mul, Matrix.det_mul, dz, dy, dz, one_mul, one_mul]⟩
```

This shows what fails without the determinant hypothesis. The matrix σ_z is unitary, but its determinant is −1, so no choice of three angles produces it.

## The middle angle as a spin-flip probability

A spin prepared up and then rotated by the Euler product has spin-down amplitude equal to entry 10. The phase in that entry has modulus one, so the probability of finding the spin down is

|exp(i(α − γ)/2) sin(β/2)|² = sin²(β/2).

The outer angles drop out. In the numerical instance above the probability is sin²(π/6) = 1/4.

```lean
/-- The probability that the Euler product takes spin up to spin down is `sin²(β/2)`. -/
theorem spin_flip_probability (α β γ : ℝ) :
    ‖(Rz α * Ry β * Rz γ) 1 0‖ ^ 2 = Real.sin (β / 2) ^ 2 := by
  rw [euler_product]
  change ‖phase ((α - γ) / 2) * (Real.sin (β / 2) : ℂ)‖ ^ 2 = _
  rw [norm_mul, phase, Complex.norm_exp_ofReal_mul_I, one_mul, Complex.norm_real,
    Real.norm_eq_abs, sq_abs]
```

## Arbitrary unitaries and the global phase

If U is unitary with no condition on its determinant, taking determinants in UU† = I gives |det U|² = 1, so det U is a pure phase. Let δ be half its argument, so that

det U = exp(2iδ).

The matrix V = exp(−iδ) U is still unitary. A scalar factor enters a 2×2 determinant squared, hence

det V = exp(−2iδ) det U = 1.

The main theorem gives V = Rz(α) Ry(β) Rz(γ), and multiplying back gives

U = exp(iδ) Rz(α) Ry(β) Rz(γ).

For σ_z, one choice is δ = π/2, α = π and β = γ = 0, since Rz(π) = −iσ_z. The factor exp(iδ) has no effect on the measurement probabilities of an isolated spin. In the proof, `hV` and `hVd` establish the two hypotheses of the main theorem for V. The statement itself places no bound on β.

```lean
/-- Every 2x2 unitary matrix is a global phase times an Euler product. -/
theorem unitary_euler_decomposition (U : Matrix (Fin 2) (Fin 2) ℂ)
    (hU : U ∈ unitaryGroup (Fin 2) ℂ) :
    ∃ δ α β γ : ℝ, U = phase δ • (Rz α * Ry β * Rz γ) := by
  have hUU : U * star U = 1 := mem_unitaryGroup_iff.mp hU
  have hd := congrArg Matrix.det hUU
  rw [Matrix.det_mul, Matrix.star_eq_conjTranspose, Matrix.det_conjTranspose,
    Matrix.det_one] at hd
  have hsq : (‖U.det‖ : ℂ) ^ 2 = 1 := (Complex.mul_conj' U.det).symm.trans hd
  have hsq' : ‖U.det‖ ^ 2 = 1 := by exact_mod_cast hsq
  have hn : ‖U.det‖ = 1 := by nlinarith [norm_nonneg U.det]
  -- half the argument of the determinant is the global phase
  obtain ⟨δ, hδ⟩ : ∃ δ : ℝ, U.det = phase δ * phase δ := by
    refine ⟨U.det.arg / 2, ?_⟩
    have h := polar U.det
    rw [hn, Complex.ofReal_one, mul_one] at h
    rw [← phase_add, add_halves, h]
  have hp := phase_mul_neg δ
  have hs : star (phase (-δ)) = phase δ :=
    (phase_conj (-δ)).trans (by rw [neg_neg])
  have hV : phase (-δ) • U ∈ unitaryGroup (Fin 2) ℂ := by
    rw [mem_unitaryGroup_iff, star_smul, smul_mul_smul_comm, hUU, hs,
      phase_neg_mul, one_smul]
  have hVd : (phase (-δ) • U).det = 1 := by
    rw [Matrix.det_smul, Fintype.card_fin, hδ]
    linear_combination (phase δ * phase (-δ) + 1) * hp
  obtain ⟨α, β, γ, -, -, h⟩ := euler_decomposition _ hV hVd
  exact ⟨δ, α, β, γ, by rw [← h, smul_smul, hp, one_smul]⟩

end

end SpinEulerDecomposition
```

```lean
#print axioms SpinEulerDecomposition.euler_product_special_unitary
#print axioms SpinEulerDecomposition.spin_flip_probability
#print axioms SpinEulerDecomposition.unitary_euler_decomposition
```

```
'SpinEulerDecomposition.euler_product_special_unitary' depends on axioms: [propext, Classical.choice, Quot.sound]
'SpinEulerDecomposition.spin_flip_probability' depends on axioms: [propext, Classical.choice, Quot.sound]
'SpinEulerDecomposition.unitary_euler_decomposition' depends on axioms: [propext, Classical.choice, Quot.sound]
```
